import Mathlib

/-!
# Free drainage of dissolved Cu in a cell model of electromigration in an Al(Cu) line

The electron wind carries dissolved Cu at constant speed v along an Al(Cu) line starting at a via that supplies no Cu. The line is divided into well-mixed cells of length a, without backflow; k = v/a. Immobile precipitates keep a cell at the solubility cₛ until they have dissolved. Afterwards its dissolved content cₙ obeys dcₙ/dt = k(cₙ₋₁ − cₙ), with no inflow to cell 1.

Contents are in units of cₛ. The variable z = k(t − t₀) is the dimensionless time since the moment t₀ when the cell considered (cell 2, or cell 3 of a longer chain) loses its last precipitates. Q is the content of cell 1 at t₀, so cell 1 drains as Q·exp(−z). When cell 3 is considered, P is the content of cell 2 at t₀. The theorems take z, Q and P positive.
-/

open Real

namespace FreeDrainageOfDissolvedCuIn

/-- The content (1 + Q·z)·exp(−z) of cell 2 has a derivative with respect to z equal to the inflow Q·exp(−z) from cell 1 minus its own outflow (1 + Q·z)·exp(−z). -/
theorem second_cell_content_satisfies_drainage_equation (z Q : ℝ) (hz : 0 < z) (hQ : 0 < Q) :
    deriv (fun z ↦ (1 + Q * z) * exp (-z)) z = Q * exp (-z) - (1 + Q * z) * exp (-z) := by
  have hder : HasDerivAt (fun z ↦ (1 + Q * z) * exp (-z)) _ z :=
    (((hasDerivAt_id' _).const_mul Q).const_add 1).fun_mul (hasDerivAt_id' _).fun_neg.exp
  rw [hder.deriv]
  ring

/-- The content (1 + P·z + Q·z²/2)·exp(−z) satisfies the drainage equation of a third cell fed by the inflow (P + Q·z)·exp(−z). Its derivative with respect to z equals this inflow minus the content itself. -/
theorem third_cell_content_satisfies_drainage_equation (z Q P : ℝ) (hz : 0 < z) (hQ : 0 < Q) (hP : 0 < P) :
    deriv (fun z ↦ (1 + P * z + Q * z ^ 2 / 2) * exp (-z)) z = (P + Q * z) * exp (-z) - (1 + P * z + Q * z ^ 2 / 2) * exp (-z) := by
  have hder : HasDerivAt (fun z ↦ (1 + P * z + Q * z ^ 2 / 2) * exp (-z)) _ z :=
    ((((hasDerivAt_id' _).const_mul P).const_add 1).fun_add ((((hasDerivAt_id' _).fun_pow 2).const_mul Q).div_const 2)).fun_mul (hasDerivAt_id' _).fun_neg.exp
  rw [hder.deriv]
  ring

end FreeDrainageOfDissolvedCuIn
